import Mathlib

/-!
# Scaled error in estimating photon polarisation with separable and pair measurements

N photons share a polarisation state with Bloch vector of length q, 0<q<1, and u=√(1−q²). For locally unbiased estimation of this vector, the scaled error C (N times the covariance's trace) obeys C ≥ 4/t+u²/ℓ. Here t=(Fxx+Fyy)/N and ℓ=u²Fzz/N are the transverse and longitudinal information per photon, with F the classical Fisher matrix and z along the vector.

These constraints are premises: separable measurements obey t+ℓ≤1, with optimum t=2/(2+u), ℓ=u/(2+u); pair measurements obey t+ℓ≤3/2; all measurements obey t≤2/(1+q) and ℓ≤1.

Cfloor is the resulting lower bound on C for any measurement, and Clow that for pairs when 3q≥1+2u. Cup is the scaled error from projecting pairs onto the singlet and three triplet states, with Fisher matrix diag(1,1,q²/u²)/wq per pair, where wq is the total triplet probability.
-/

open Real

namespace ScaledErrorInEstimatingPhotonPolarisation

/-- For u > 0, the transverse error term 4/t at the separable optimum t = 2/(2+u) equals 4 + 2u. -/
theorem transverse_error_at_separable_optimum (u : ℝ) (hu : 0 < u) :
    4 / (2 / (2 + u)) = 4 + 2 * u := by
  field_simp
  ring

/-- For u > 0, the longitudinal error term u²/ℓ at the separable optimum ℓ = u/(2+u) equals 2u + u². -/
theorem longitudinal_error_at_separable_optimum (u : ℝ) (hu : 0 < u) :
    u ^ 2 / (u / (2 + u)) = 2 * u + u ^ 2 := by
  field_simp

/-- For q > 0, the expression 4/t + (1−q²)/ℓ at the limits t = 2/(1+q) and ℓ = 1 equals Cfloor = 4 − (1−q)². -/
theorem error_bound_at_both_information_limits_eq_floor (q Cfloor : ℝ) (hq : 0 < q) (eCfloor : Cfloor = 4 - (1 - q) ^ 2) :
    4 / (2 / (1 + q)) + (1 - q ^ 2) = Cfloor := by
  subst eCfloor
  field_simp
  ring

/-- At t = 2/(1+q) and ℓ = 3/2 − t, the expression 4/t + (1−q²)/ℓ equals Clow = 2(1+q) + 2(1−q²)(1+q)/(3q−1), provided q > 0 and both ℓ and 3q − 1 are nonzero. -/
theorem pair_error_bound_at_transverse_limit (q Clow : ℝ) (hq : 0 < q) (hne : 3 * q - 1 ≠ 0) (hne1 : 3 / 2 - 2 / (1 + q) ≠ 0)
    (eClow : Clow = 2 * (1 + q) + 2 * (1 - q ^ 2) * (1 + q) / (3 * q - 1)) :
    4 / (2 / (1 + q)) + (1 - q ^ 2) / (3 / 2 - 2 / (1 + q)) = Clow := by
  subst eClow
  field_simp
  ring

/-- For q > 0 and triplet probability wq = 1 − (1−q²)/4, the scaled error 4·wq + 2·wq·(1−q²)/q² of the singlet–triplet measurement equals Cup = 4 + (1−q²) + 3(1−q²)²/(2q²). -/
theorem singlet_triplet_measurement_error_expanded (q Cup wq : ℝ) (hq : 0 < q)
    (eCup : Cup = 4 + (1 - q ^ 2) + 3 * (1 - q ^ 2) ^ 2 / (2 * q ^ 2))
    (ewq : wq = 1 - (1 - q ^ 2) / 4) :
    4 * wq + 2 * wq * (1 - q ^ 2) / q ^ 2 = Cup := by
  subst ewq eCup
  field_simp
  ring

end ScaledErrorInEstimatingPhotonPolarisation
